import Mathlib

/-!
# Defocus and spherical aberration from a uniform index error of an immersion layer

In immersion lithography, a fluid of nominal index n fills the gap d between lens and wafer. A uniform index error δn and a gap increase Δz give, for monochromatic scalar waves and to first order, the wavefront error W = A(1/mu + b·mu), with A = d·δn and scaled refocus b = nΔz/(d·δn). Here mu = cos θ, where θ is a plane wave's angle to the axis in the nominal fluid, and u = sin²θ = 1 − mu². With numerical aperture NA, x = n·sin θ/NA is the normalised pupil radius, and a = √(1 − NA²/n²) is the value of mu at the pupil edge. These area averages over the pupil are taken as given: ⟨1/mu⟩ = 2/(1+a), ⟨mu⟩ = 2(1+a+a²)/(3(1+a)), ⟨mu²⟩ = (1+a²)/2.
-/

open Real

namespace DefocusAndSphericalAberrationFromA

/-- For b > 0, the scaled wavefront error W/A = 1/√(1 − u) + b√(1 − u) has derivative (1 − b)/2 with respect to u on the axis, u = 0. -/
theorem paraxial_defocus_coefficient (b : ℝ) (hb : 0 < b) (hne : √(1 - 0) ≠ 0) :
    deriv (fun u ↦ 1 / √(1 - u) + b * √(1 - u)) 0 = (1 - b) / 2 := by
  have hder : HasDerivAt (fun u ↦ 1 / √(1 - u) + b * √(1 - u)) _ 0 :=
    ((hasDerivAt_const _ 1).fun_div (((hasDerivAt_id' _).const_sub 1).sqrt (by positivity)) (by positivity)).fun_add ((((hasDerivAt_id' _).const_sub 1).sqrt (by positivity)).const_mul b)
  rw [hder.deriv]
  ring

/-- At the paraxial refocus b = 1, the scaled wavefront error minus its axial value 2 equals (1 − mu)²/mu. -/
theorem paraxial_residual_closed_form (mu : ℝ) (hmu : 0 < mu) :
    1 / mu + mu - 2 = (1 - mu) ^ 2 / mu := by
  field_simp
  ring

/-- Off the axis, the ratio of the scaled residual (1 − mu)²/mu to the scaled primary spherical aberration u²/4 = (1 − mu²)²/4 is 4/(mu(1 + mu)²). -/
theorem residual_to_primary_spherical_ratio (mu : ℝ) (hmu : 0 < mu) (hne : (1 - mu ^ 2) ^ 2 / 4 ≠ 0) :
    (1 - mu) ^ 2 / mu / ((1 - mu ^ 2) ^ 2 / 4) = 4 / (mu * (1 + mu) ^ 2) := by
  grind

/-- For b > 0, the derivative of the scaled wavefront error 1/mu + b·mu with respect to mu is b − 1/mu². -/
theorem wavefront_derivative_in_direction_cosine (mu b : ℝ) (hmu : 0 < mu) (hb : 0 < b) :
    deriv (fun mu ↦ 1 / mu + b * mu) mu = b - 1 / mu ^ 2 := by
  have hder : HasDerivAt (fun mu ↦ 1 / mu + b * mu) _ mu :=
    ((hasDerivAt_const _ 1).fun_div (hasDerivAt_id' _) (by positivity)).fun_add ((hasDerivAt_id' _).const_mul b)
  rw [hder.deriv]
  ring

/-- With the given pupil averages, the variance ⟨mu²⟩ − ⟨mu⟩² of the defocus function mu equals (1 − a)²(1 + 4a + a²)/(18(1 + a)²). -/
theorem defocus_variance_closed_form (a : ℝ) (ha : 0 < a) :
    (1 + a ^ 2) / 2 - (2 * (1 + a + a ^ 2) / (3 * (1 + a))) ^ 2 = (1 - a) ^ 2 * (1 + 4 * a + a ^ 2) / (18 * (1 + a) ^ 2) := by
  field_simp
  ring

/-- With the given pupil averages, the covariance 1 − ⟨1/mu⟩⟨mu⟩ of the index-error function 1/mu and the defocus function mu equals −(1 − a)²/(3(1 + a)²). -/
theorem index_defocus_covariance_closed_form (a : ℝ) (ha : 0 < a) :
    1 - 2 / (1 + a) * 2 * (1 + a + a ^ 2) / (3 * (1 + a)) = (-(1 - a) ^ 2) / (3 * (1 + a) ^ 2) := by
  field_simp
  ring

/-- The square of the closed-form covariance of 1/mu and mu, divided by the nonzero closed-form variance of mu, equals 2(1 − a)²/((1 + a)²(1 + 4a + a²)). -/
theorem squared_covariance_over_defocus_variance (a : ℝ) (ha : 0 < a) (hne : (1 - a) ^ 2 * (1 + 4 * a + a ^ 2) / (18 * (1 + a) ^ 2) ≠ 0) :
    ((1 - a) ^ 2 / (3 * (1 + a) ^ 2)) ^ 2 / ((1 - a) ^ 2 * (1 + 4 * a + a ^ 2) / (18 * (1 + a) ^ 2)) = 2 * (1 - a) ^ 2 / ((1 + a) ^ 2 * (1 + 4 * a + a ^ 2)) := by
  field_simp
  ring

/-- The quartic aberration x⁴ is the sum of one sixth of the Zernike polynomial of primary spherical aberration, 6x⁴ − 6x² + 1, a defocus term x² and a piston −1/6. -/
theorem quartic_aberration_zernike_decomposition (x : ℝ) (hx : 0 < x) :
    x ^ 4 = (6 * x ^ 4 - 6 * x ^ 2 + 1) / 6 + x ^ 2 - 1 / 6 := by
  ring

end DefocusAndSphericalAberrationFromA
